import Mathlib

/-!
# Off-centre self-trapped exciton with a relaxing even–odd splitting

In NaCl, a self-trapped exciton is modelled as an electron bound to a Cl₂⁻ core with force constant Kc. Core displacement x mixes an even and an odd state by Vc·x. Their splitting is Dc + gm·Y, where Y displaces the surrounding ions from their relaxed on-centre positions, counted positive in the direction that widens the splitting (gm > 0). These ions add the shared energy km·Y²/2 + gm·Y/2.

Xsq is x² at the off-centre stationary point for fixed Y. There, gain is the energy gain over the relaxed on-centre state, Ws its value at Y = 0, and ystar its stationary point in Y. The centre is unstable for ls > 1; es is the fraction by which the relaxing splitting lowers km in gain.

Only in the inverse-square law is Y positive outward; X is the lattice constant, twice the on-centre cage radius.
-/

open Real

namespace OffCentreSelfTrappedExcitonWith

/-- The on-centre energy −Dc/2 minus the off-centre energy, with the square root set to its stationary value Vc²/Kc, equals the quadratic expression gain in the ion displacement Y. -/
theorem off_centre_energy_gain_at_fixed_ion_displacement (Kc Vc Dc km gm Y Xsq ls Ws es gain : ℝ) (hKc : 0 < Kc) (hVc : 0 < Vc) (hDc : 0 < Dc)
    (hkm : 0 < km) (hgm : 0 < gm) (hY : 0 < Y)
    (eXsq : Xsq = Vc ^ 2 / Kc ^ 2 - (Dc + gm * Y) ^ 2 / (4 * Vc ^ 2))
    (els : ls = 2 * Vc ^ 2 / (Kc * Dc)) (eWs : Ws = Vc ^ 2 / (2 * Kc) * (1 - 1 / ls) ^ 2)
    (ees : es = gm ^ 2 * Kc / (4 * km * Vc ^ 2))
    (egain : gain = Ws - gm / 2 * (1 - 1 / ls) * Y - km / 2 * (1 - es) * Y ^ 2) :
    (-Dc) / 2 - (Kc * Xsq / 2 + km * Y ^ 2 / 2 + gm * Y / 2 - Vc ^ 2 / Kc) = gain := by
  subst egain ees eWs els eXsq
  field_simp
  ring

/-- At the ion displacement ystar, the change gm·ystar in the even–odd splitting equals −Dc·es·(ls − 1)/(1 − es). -/
theorem splitting_change_at_stationary_ion_displacement (Kc Vc Dc km gm es ls ystar : ℝ) (hKc : 0 < Kc) (hVc : 0 < Vc) (hDc : 0 < Dc)
    (hkm : 0 < km) (hgm : 0 < gm) (hne : 1 - es ≠ 0)
    (ees : es = gm ^ 2 * Kc / (4 * km * Vc ^ 2)) (els : ls = 2 * Vc ^ 2 / (Kc * Dc))
    (eystar : ystar = (-(gm / (2 * km))) * (1 - 1 / ls) / (1 - es)) :
    gm * ystar = (-Dc) * es * (ls - 1) / (1 - es) := by
  subst eystar els ees
  field_simp
  ring

/-- If the splitting varies as the inverse square of the cage radius X/2 + Y and equals Dc at Y = 0, its derivative with respect to the outward displacement Y at Y = 0 is −4Dc/X. -/
theorem deriv_inverse_square_splitting_at_zero (Dc X : ℝ) (hDc : 0 < Dc) (hX : 0 < X) (hne : (1 + 2 * 0 / X) ^ 2 ≠ 0) :
    deriv (fun Y ↦ Dc * (1 / (1 + 2 * Y / X) ^ 2)) 0 = (-4) * Dc / X := by
  have hder : HasDerivAt (fun Y ↦ Dc * (1 / (1 + 2 * Y / X) ^ 2)) _ 0 :=
    ((hasDerivAt_const _ 1).fun_div (((((hasDerivAt_id' _).const_mul 2).div_const X).const_add 1).fun_pow 2) (by positivity)).const_mul Dc
  rw [hder.deriv]
  ring

end OffCentreSelfTrappedExcitonWith
